import Mathlib

/-!
# Unfolded weights of two coupled Bloch states near a minigap of graphene

A superstructure, such as that of graphene on Ir(111), couples a Bloch state at wave vector k, with energy ε, to one at k+Q, with energy ε′. Only these two orthonormal states are kept. The symbol m is the mean energy (ε + ε′)/2, x is half the difference, (ε − ε′)/2, and v > 0 is the magnitude of the coupling matrix element. The root rs = √(x² + v²) is half the splitting of the two eigenstates, whose energies are m + rs and m − rs. Wp = (1 + x/rs)/2 and Wm = (1 − x/rs)/2 are the unfolded weights at k of the upper and the lower eigenstate, that is, the shares of these eigenstates in the Bloch state at k.
-/

open Real

namespace UnfoldedWeightsOfTwoCoupledBloch

/-- If the amplitudes at k and k+Q have magnitudes in the ratio v to rs − x, as in the upper eigenstate, the normalised weight at k is Wp. -/
theorem upper_weight_from_amplitude_ratio (x v rs Wp : ℝ) (hv : 0 < v) (hne : rs ≠ 0) (hne1 : v ^ 2 + (rs - x) ^ 2 ≠ 0)
    (ers : rs = √(x ^ 2 + v ^ 2)) (eWp : Wp = (1 + x / rs) / 2) :
    v ^ 2 / (v ^ 2 + (rs - x) ^ 2) = Wp := by
  subst eWp ers
  grind

/-- The mean of the two eigenenergies, weighted with their unfolded weights at k, is the uncoupled energy m + x = ε of the state at k. -/
theorem weighted_mean_energy_eq_uncoupled_energy (x m v rs Wm Wp : ℝ) (hv : 0 < v) (hne : rs ≠ 0) (ers : rs = √(x ^ 2 + v ^ 2))
    (eWm : Wm = (1 - x / rs) / 2) (eWp : Wp = (1 + x / rs) / 2) :
    (m + rs) * Wp + (m - rs) * Wm = m + x := by
  subst eWp eWm ers
  field_simp
  ring

/-- The derivative of the upper eigenenergy, measured from m, with respect to x at fixed coupling v is 2Wp − 1. -/
theorem upper_branch_slope_eq_two_weight_sub_one (x v rs Wp : ℝ) (hv : 0 < v) (hne : rs ≠ 0) (ers : rs = √(x ^ 2 + v ^ 2))
    (eWp : Wp = (1 + x / rs) / 2) :
    deriv (fun x ↦ √(x ^ 2 + v ^ 2)) x = 2 * Wp - 1 := by
  subst eWp ers
  have hder : HasDerivAt (fun x ↦ √(x ^ 2 + v ^ 2)) _ x :=
    (((hasDerivAt_id' _).fun_pow 2).add_const (v ^ 2)).sqrt (by positivity)
  rw [hder.deriv]
  ring

/-- The derivative of the lower eigenenergy, measured from m, with respect to x at fixed coupling v is 2Wm − 1. -/
theorem lower_branch_slope_eq_two_weight_sub_one (x v rs Wm : ℝ) (hv : 0 < v) (hne : rs ≠ 0) (ers : rs = √(x ^ 2 + v ^ 2))
    (eWm : Wm = (1 - x / rs) / 2) :
    deriv (fun x ↦ -√(x ^ 2 + v ^ 2)) x = 2 * Wm - 1 := by
  subst eWm ers
  have hder : HasDerivAt (fun x ↦ -√(x ^ 2 + v ^ 2)) _ x :=
    ((((hasDerivAt_id' _).fun_pow 2).add_const (v ^ 2)).sqrt (by positivity)).fun_neg
  rw [hder.deriv]
  ring

end UnfoldedWeightsOfTwoCoupledBloch
